import Mathlib

/-!
# Hubbard U of C60: shell energy and induced-dipole energy

The Hubbard U of a C60 molecule is the second difference E(n+1) + E(n−1) − 2E(n) of its ground-state energy in the electron number n. The three charge states are assumed to differ in the occupation mm of one shell, with energy xi·mm + UU·mm(mm−1)/2 up to a constant. Here xi is the level energy and UU is the interaction energy per electron pair.

In a monolayer, the molecule's charge polarises its neighbours, which lowers U. Each neighbour is modelled as a neutral point with isotropic polarisability al (a volume, in Gaussian units) and linear response. In an electric field of magnitude FF, a dipole p along the field has energy p²/(2·al) − p·FF, and the induced dipole is p = al·FF.

The variables xi, UU, mm, al and FF are taken to be positive real numbers.
-/

open Real

namespace HubbardUOfCShellEnergy

/-- The shell energies at occupations mm + 1 and mm − 1, added together, minus twice the shell energy at occupation mm, equal the pair interaction energy UU. -/
theorem second_difference_of_shell_energy_eq_hubbard_u (xi UU mm : ℝ) (hxi : 0 < xi) (hUU : 0 < UU) (hmm : 0 < mm) :
    xi * (mm + 1) + UU * (mm + 1) * mm / 2 + (xi * (mm - 1) + UU * (mm - 1) * (mm - 2) / 2) - 2 * (xi * mm + UU * mm * (mm - 1) / 2) = UU := by
  ring

/-- At the induced dipole p = al·FF, the energy p²/(2·al) − p·FF of a polarisable neighbour in the field FF equals −al·FF²/2. -/
theorem energy_of_induced_dipole (al FF : ℝ) (hal : 0 < al) (hFF : 0 < FF) :
    (al * FF) ^ 2 / (2 * al) - al * FF * FF = (-al) * FF ^ 2 / 2 := by
  field_simp
  ring

end HubbardUOfCShellEnergy
